import Mathlib

/-!
# Shift of level alignment with the vacuum gap for an adsorbate on an insulating film

An adsorbate sits on an insulating film of thickness d and relative permittivity er. The film lies on a metal substrate, and a vacuum gap z separates its surface from a parallel tip. The film responds linearly and carries no free charge, so the fraction d / (d + er * z) of the total potential drop falls across it. The adsorbate has one sharp level, which follows the potential at the film surface. E0s is the energy of this level above the substrate Fermi level without a field, and Dl is the work function of the tip minus that of the film-covered substrate. At zero bias the level therefore lies E0s + d / (d + er * z) * Dl above the substrate Fermi level. The bias is the potential of the substrate relative to the tip; multiplied by the elementary charge, it is expressed as an energy.
-/

open Real

namespace ShiftOfLevelAlignmentWithThe

/-- The bias that aligns the level with the tip Fermi level, times the elementary charge, has the derivative −(E0s + Dl)·d/(er·z²) with respect to the vacuum gap z. -/
theorem deriv_tip_alignment_bias_wrt_gap (er d z E0s Dl : ℝ) (her : 0 < er) (hd : 0 < d) (hz : 0 < z) (hE0s : 0 < E0s)
    (hne : 1 - d / (d + er * z) ≠ 0) :
    deriv (fun z ↦ (E0s + d / (d + er * z) * Dl) / (1 - d / (d + er * z))) z = (-(E0s + Dl)) * d / (er * z ^ 2) := by
  have hder : HasDerivAt (fun z ↦ (E0s + d / (d + er * z) * Dl) / (1 - d / (d + er * z))) _ z :=
    ((((hasDerivAt_const _ d).fun_div (((hasDerivAt_id' _).const_mul er).const_add d) (by positivity)).mul_const Dl).const_add E0s).fun_div (((hasDerivAt_const _ d).fun_div (((hasDerivAt_id' _).const_mul er).const_add d) (by positivity)).const_sub 1) hne
  rw [hder.deriv]
  field_simp
  ring

/-- The bias that aligns the level with the substrate Fermi level, times the elementary charge, has the derivative −E0s·er/d with respect to the vacuum gap z. -/
theorem deriv_substrate_alignment_bias_wrt_gap (er d z E0s Dl : ℝ) (her : 0 < er) (hd : 0 < d) (hz : 0 < z) (hE0s : 0 < E0s) :
    deriv (fun z ↦ (-(E0s + d / (d + er * z) * Dl)) / (d / (d + er * z))) z = (-E0s) * er / d := by
  have hder : HasDerivAt (fun z ↦ (-(E0s + d / (d + er * z) * Dl)) / (d / (d + er * z))) _ z :=
    ((((hasDerivAt_const _ d).fun_div (((hasDerivAt_id' _).const_mul er).const_add d) (by positivity)).mul_const Dl).const_add E0s).fun_neg.fun_div ((hasDerivAt_const _ d).fun_div (((hasDerivAt_id' _).const_mul er).const_add d) (by positivity)) (by positivity)
  rw [hder.deriv]
  field_simp
  ring

end ShiftOfLevelAlignmentWithThe
